import Mathlib

/-!
# Heat conduction by interstitials hopping over two saddle points

Non-interacting oxygen interstitials in a rigid host oxide hop between neighbouring cells over one of two saddle points. The saddle energies e1 and e2 are measured from the site energy and are positive. Each hop carries the energy of its saddle from the cell it leaves to the cell it enters, and no other process carries energy. A cell at temperature T and chemical potential μ emits interstitials over saddle k, in each of the two directions, at the rate ν exp((μ − e_k)/(kB T)), with constant ν.

The symbol b is 1/(kB T), and y is μ/(kB T), taken positive; exp(y − e1·b) and exp(y − e2·b) are then the two emission rates divided by ν. The emission rates themselves are u1 and u2. The symbol th is the thermal energy kB T, and g1 and g2 are the Boltzmann factors exp(−e1/th) and exp(−e2/th).
-/

open Real

namespace HeatConductionByInterstitialsHoppingOver

/-- The derivative of the emitted energy current with respect to μ/(kB T), at fixed temperature, equals minus the derivative of the particle emission rate with respect to 1/(kB T), at fixed μ/(kB T). Both currents are for one direction and divided by ν. -/
theorem deriv_energy_emission_eq_neg_deriv_particle_emission (e1 e2 y b : ℝ) (he1 : 0 < e1) (he2 : 0 < e2) (hy : 0 < y) (hb : 0 < b) :
    deriv (fun y ↦ e1 * exp (y - e1 * b) + e2 * exp (y - e2 * b)) y = -deriv (fun b ↦ exp (y - e1 * b) + exp (y - e2 * b)) b := by
  have hder1 : HasDerivAt (fun y ↦ e1 * exp (y - e1 * b) + e2 * exp (y - e2 * b)) _ y :=
    (((hasDerivAt_id' _).sub_const (e1 * b)).exp.const_mul e1).fun_add (((hasDerivAt_id' _).sub_const (e2 * b)).exp.const_mul e2)
  have hder2 : HasDerivAt (fun b ↦ exp (y - e1 * b) + exp (y - e2 * b)) _ b :=
    (((hasDerivAt_id' _).const_mul e1).const_sub y).exp.fun_add (((hasDerivAt_id' _).const_mul e2).const_sub y).exp
  rw [hder1.deriv, hder2.deriv]
  ring

/-- At fixed μ/(kB T), minus the derivative of the emitted energy current with respect to 1/(kB T) is the sum of the squared saddle energies, each weighted with its emission rate. Current and rates are for one direction and divided by ν. -/
theorem neg_deriv_energy_emission_eq_sum_sq_energy_mul_rate (e1 e2 y b : ℝ) (he1 : 0 < e1) (he2 : 0 < e2) (hy : 0 < y) (hb : 0 < b) :
    -deriv (fun b ↦ e1 * exp (y - e1 * b) + e2 * exp (y - e2 * b)) b = e1 ^ 2 * exp (y - e1 * b) + e2 ^ 2 * exp (y - e2 * b) := by
  have hder : HasDerivAt (fun b ↦ e1 * exp (y - e1 * b) + e2 * exp (y - e2 * b)) _ b :=
    ((((hasDerivAt_id' _).const_mul e1).const_sub y).exp.const_mul e1).fun_add ((((hasDerivAt_id' _).const_mul e2).const_sub y).exp.const_mul e2)
  rw [hder.deriv]
  ring

/-- The rate-weighted sum of the squared saddle energies, minus the square of the rate-weighted sum of the energies divided by the total rate, equals the squared difference of the saddle energies times u1·u2/(u1 + u2). -/
theorem energy_term_sub_cross_term_eq_sq_energy_difference (u1 u2 e1 e2 : ℝ) (hu1 : 0 < u1) (hu2 : 0 < u2) (he1 : 0 < e1) (he2 : 0 < e2) :
    u1 * e1 ^ 2 + u2 * e2 ^ 2 - (u1 * e1 + u2 * e2) ^ 2 / (u1 + u2) = u1 * u2 * (e1 - e2) ^ 2 / (u1 + u2) := by
  field_simp
  ring

/-- The derivative of the mean energy carried per hop with respect to kB T is the squared difference of the saddle energies, times the product of the fractions of hops over the two saddles, divided by (kB T)². -/
theorem deriv_mean_hop_energy_wrt_thermal_energy (e1 e2 th g1 g2 : ℝ) (he1 : 0 < e1) (he2 : 0 < e2) (hth : 0 < th)
    (eg1 : g1 = exp ((-e1) / th)) (eg2 : g2 = exp ((-e2) / th)) :
    deriv (fun th ↦ (e1 * exp ((-e1) / th) + e2 * exp ((-e2) / th)) / (exp ((-e1) / th) + exp ((-e2) / th))) th = g1 * g2 * (e1 - e2) ^ 2 / ((g1 + g2) ^ 2 * th ^ 2) := by
  subst eg2 eg1
  have hder : HasDerivAt (fun th ↦ (e1 * exp ((-e1) / th) + e2 * exp ((-e2) / th)) / (exp ((-e1) / th) + exp ((-e2) / th))) _ th :=
    ((((hasDerivAt_const _ (-e1)).fun_div (hasDerivAt_id' _) (by positivity)).exp.const_mul e1).fun_add (((hasDerivAt_const _ (-e2)).fun_div (hasDerivAt_id' _) (by positivity)).exp.const_mul e2)).fun_div (((hasDerivAt_const _ (-e1)).fun_div (hasDerivAt_id' _) (by positivity)).exp.fun_add ((hasDerivAt_const _ (-e2)).fun_div (hasDerivAt_id' _) (by positivity)).exp) (by positivity)
  rw [hder.deriv]
  field_simp
  ring

end HeatConductionByInterstitialsHoppingOver
